import Mathlib

/-!
# Surface voltage and space-charge capacitance of corona-charged oxide on n-type silicon

Corona ions leave a positive charge Q per area on a planar, charge-free, non-leaking SiO₂ film on n-type silicon, which carries the countercharge −Q. The silicon is semi-infinite and in equilibrium at temperature T, with permittivity εₛ, fully ionised donors of density N, Boltzmann electrons, and no holes or interface traps.

Here vs is the thermal voltage k_BT/q (q the elementary charge), u = ψₛ/vs is the dimensionless silicon surface potential, Qz = √(2εₛk_BTN), and aa is the oxide thickness divided by the oxide permittivity. Electron accumulation means u > 0.

The theorems take as given the charge Q = Qz·√(eᵘ − u − 1), from Poisson's equation, and the Kelvin-probe reading V = V₀ + aa·Q + vs·u, with constant offset V₀. The space-charge capacitance per area is Cₛ = dQ/dψₛ. Derivatives with respect to Q are written as quotients of derivatives with respect to u.
-/

open Real

namespace SurfaceVoltageAndSpaceChargeCapacitance

/-- In accumulation, the inverse space-charge capacitance 1/Cₛ = vs/(dQ/du) equals (2·vs/Q)/(1 + u/(eᵘ − u − 1)), provided the denominators are nonzero. -/
theorem inverse_space_charge_capacitance (u vs Qz : ℝ) (hu : 0 < u) (hvs : 0 < vs) (hQz : 0 < Qz)
    (hne : deriv (fun u ↦ Qz * √(exp u - u - 1)) u ≠ 0) (hne1 : 1 + u / (exp u - u - 1) ≠ 0)
    (hne2 : Qz * √(exp u - u - 1) ≠ 0) (hne3 : exp u - u - 1 ≠ 0) :
    vs / deriv (fun u ↦ Qz * √(exp u - u - 1)) u = 2 * vs / (Qz * √(exp u - u - 1)) / (1 + u / (exp u - u - 1)) := by
  have hder : HasDerivAt (fun u ↦ Qz * √(exp u - u - 1)) _ u :=
    ((((hasDerivAt_id' _).exp.fun_sub (hasDerivAt_id' _)).sub_const 1).sqrt hne3).const_mul Qz
  rw [hder.deriv]
  grind

/-- In accumulation, the slope of the probe reading against the charge, (dV/du)/(dQ/du), equals the oxide term aa plus the silicon term (2·vs/Q)/(1 + u/(eᵘ − u − 1)), provided the denominators are nonzero. -/
theorem slope_of_probe_voltage_against_charge (u vs Qz aa : ℝ) (hu : 0 < u) (hvs : 0 < vs) (hQz : 0 < Qz) (haa : 0 < aa)
    (hne : deriv (fun u ↦ Qz * √(exp u - u - 1)) u ≠ 0) (hne1 : 1 + u / (exp u - u - 1) ≠ 0)
    (hne2 : Qz * √(exp u - u - 1) ≠ 0) (hne3 : exp u - u - 1 ≠ 0) :
    deriv (fun u ↦ aa * Qz * √(exp u - u - 1) + vs * u) u / deriv (fun u ↦ Qz * √(exp u - u - 1)) u = aa + 2 * vs / (Qz * √(exp u - u - 1)) / (1 + u / (exp u - u - 1)) := by
  have hder1 : HasDerivAt (fun u ↦ aa * Qz * √(exp u - u - 1) + vs * u) _ u :=
    (((((hasDerivAt_id' _).exp.fun_sub (hasDerivAt_id' _)).sub_const 1).sqrt hne3).const_mul (aa * Qz)).fun_add ((hasDerivAt_id' _).const_mul vs)
  have hder2 : HasDerivAt (fun u ↦ Qz * √(exp u - u - 1)) _ u :=
    ((((hasDerivAt_id' _).exp.fun_sub (hasDerivAt_id' _)).sub_const 1).sqrt hne3).const_mul Qz
  rw [hder1.deriv, hder2.deriv]
  grind

/-- For u > 0, the term (1 + u)·e⁻ᵘ, which appears in the surface-potential remainder ψₛ − 2·vs·ln(Q/Qz) = −vs·ln[1 − (1 + u)·e⁻ᵘ], has the derivative −u·e⁻ᵘ with respect to u. -/
theorem deriv_of_term_in_surface_potential_remainder (u : ℝ) (hu : 0 < u) :
    deriv (fun u ↦ (1 + u) * exp (-u)) u = (-u) * exp (-u) := by
  have hder : HasDerivAt (fun u ↦ (1 + u) * exp (-u)) _ u :=
    ((hasDerivAt_id' _).const_add 1).fun_mul (hasDerivAt_id' _).fun_neg.exp
  rw [hder.deriv]
  ring

end SurfaceVoltageAndSpaceChargeCapacitance
